# The R⁻⁶ limit of a one-amplitude pair energy between neutral point-charge sets

## Two dipoles on a line

Place charges −1 and +1 at positions 0 and 1 on a line, and an identical pair at R and R + 1, with R > 1. In atomic units, the Coulomb sum between the two pairs is

K(R) = 2/R − 1/(R+1) − 1/(R−1) = −2/(R(R²−1)).

Each term decays as 1/R, but the charges cancel the first two orders, and R³K(R) → −2. A second-order energy −K²/D with a fixed gap D > 0 then satisfies R⁶(−K²/D) → −4/D.

At R = 10 and D = 1, K = −2/990 ≈ −0.0020202. Thus R³K ≈ −2.0202 and R⁶(−K²/D) ≈ −4.081, already close to the limits −2 and −4.

## The physical model

In a local correlation treatment, an excitation on fragment A couples to one on a distant fragment B through their transition densities. Here each density is a finite set of point charges. Neutrality stands for the orthogonality of the occupied and virtual orbitals, which makes a transition density integrate to zero.

Let A have charges q_i at a_i, and B charges p_j at Rn + b_j, where n is a unit vector. The coupling is

K(R) = Σ_i Σ_j q_i p_j / ‖Rn + b_j − a_i‖.

One amplitude t describes the simultaneous excitation, and the gap D is its energy cost. The pair energy E is the infimum over t of D t² + 2Kt.

With dipoles mA = Σ_i q_i a_i and mB = Σ_j p_j b_j, define

g = ⟨mA,mB⟩ − 3⟨mA,n⟩⟨mB,n⟩.

For neutral sets and D > 0, the claims are R³K(R) → g and R⁶E(R) → −g²/D. If g = 0, the second limit is zero and the energy falls off faster than R⁻⁶.

## Expanding the inverse distance

Fix d = b_j − a_i and write u = ⟨n,d⟩, s = ‖d‖² and w = ‖n + d/R‖. For R > 0 the distance is Rw, with

w² = 1 + 2u/R + s/R², and w → 1.

Since 1/w − 1 = (1 − w²)/(w(w+1)),

R³/(Rw) − R² + Ru = [Ru(w² + w − 2) − s]/(w(w+1)).

Now w² + w − 2 = (w−1)(w+2), and R(w−1) = (2u + s/R)/(w+1). The right-hand side is therefore

[u(2u + s/R)(w+2)/(w+1) − s]/(w(w+1)) → (3u² − s)/2.

## What neutrality removes

For any f_i, h_j and G_ij,

Σ_i Σ_j q_i p_j (f_i + h_j + G_ij) = (Σ_i q_i f_i)(Σ_j p_j) + (Σ_i q_i)(Σ_j p_j h_j) + Σ_i Σ_j q_i p_j G_ij.

The first two products vanish for neutral sets. The subtracted terms −R² + R⟨n,b_j⟩ − R⟨n,a_i⟩ are of this one-sided kind, so including them leaves R³K unchanged. In the limit, the only part of (3u² − s)/2 that involves both positions is

⟨a_i,b_j⟩ − 3⟨a_i,n⟩⟨b_j,n⟩.

This is bilinear, so its charge-weighted sum is g.

Without neutrality, Rw/R → 1 gives R/‖Rn + d‖ → 1 for every pair, and RK(R) tends to the product of the total charges.

## Energy, screening and orientation

Completing the square gives

D t² + 2Kt = D(t + K/D)² − K²/D.

The minimum is −K²/D, at t = −K/D. Hence R⁶E = −(R³K)²/D → −g²/D.

If C > g²/D, then R⁶|E| is eventually below C, so |E| < C/R⁶ at all sufficiently large R. This supports distance screening of pairs in local correlation methods, within a model of one amplitude and fixed transition charges.

For the size of g, set c = ⟨mB,n⟩. Then g = ⟨mA, mB − 3cn⟩, and

‖mB − 3cn‖² = ‖mB‖² + 3c² ≤ 4‖mB‖².

The Cauchy–Schwarz inequality gives |g| ≤ 2‖mA‖‖mB‖. Dipoles αn and βn have g = αβ − 3αβ = −2αβ, which attains the bound.

## Reading the formal statement

`PointCharges ι` holds the charges and positions labelled by a finite type `ι`; `total` and `dipole` are the sums above. `coulomb A B n R` is K(R), `dipoleCoupling` is g, and `pairEnergy D K` is the infimum over real t. In `pair_energy_limit`, the hypotheses `hA` and `hB` are neutrality, `hn` says that n has unit length, and `hD` that the gap is positive. `Tendsto … atTop` expresses R → ∞.

The charges, n and D stay fixed as R varies. Exchange, orbital overlap, spin factors and coupling between different amplitudes are absent, so this is one term of a dispersion energy and not a full coupled-cluster pair energy. The screening theorem supplies no explicit distance beyond which its bound holds.

In Lean 4 with Mathlib:

```lean
import Mathlib

open Filter Topology
open scoped InnerProductSpace

namespace DistantPairCorrelation

noncomputable section

/-- Three-dimensional Euclidean space. -/
abbrev E3 := EuclideanSpace ℝ (Fin 3)

/-- A set of point charges in space, labelled by `ι`. -/
structure PointCharges (ι : Type*) where
  /-- The value of each charge. -/
  charge : ι → ℝ
  /-- The position of each charge. -/
  pos : ι → E3

variable {ι κ : Type*} [Fintype ι] [Fintype κ]

/-- The total charge of a set of point charges. -/
def PointCharges.total (A : PointCharges ι) : ℝ := ∑ i, A.charge i

/-- The dipole moment of a set of point charges. -/
def PointCharges.dipole (A : PointCharges ι) : E3 := ∑ i, A.charge i • A.pos i

/-- The Coulomb sum between `A` and the set `B` displaced by `R n`, for displacements at which
no charge of `A` coincides with a charge of `B`. -/
def coulomb (A : PointCharges ι) (B : PointCharges κ) (n : E3) (R : ℝ) : ℝ :=
  ∑ i, ∑ j, A.charge i * B.charge j / ‖R • n + (B.pos j - A.pos i)‖

/-- For a unit vector `n`, the coefficient of `R⁻³` in the interaction of dipoles `a` and `b`
separated by `R n`. -/
def dipoleCoupling (a b n : E3) : ℝ := ⟪a, b⟫_ℝ - 3 * ⟪a, n⟫_ℝ * ⟪b, n⟫_ℝ

/-- The second-order pair energy for a gap `D > 0` and a coupling `K`: the infimum of the
functional `D t² + 2 K t` over the amplitude `t`. -/
def pairEnergy (D K : ℝ) : ℝ := ⨅ t : ℝ, (D * t ^ 2 + 2 * K * t)

/-- Between neutral charge sets, the parts of a pair interaction that depend on only one of the
two charges drop out of the double sum. -/
theorem neutral_sum_eq (A : PointCharges ι) (B : PointCharges κ)
    (hA : A.total = 0) (hB : B.total = 0) (F G : ι → κ → ℝ) (f : ι → ℝ) (h : κ → ℝ)
    (hF : ∀ i j, F i j = f i + h j + G i j) :
    ∑ i, ∑ j, A.charge i * B.charge j * F i j = ∑ i, ∑ j, A.charge i * B.charge j * G i j := by
  have hA' : ∑ i, A.charge i = 0 := hA
  have hB' : ∑ j, B.charge j = 0 := hB
  have key : ∑ i, ∑ j, A.charge i * B.charge j * F i j
      = (∑ i, A.charge i * f i) * (∑ j, B.charge j)
        + (∑ i, A.charge i) * (∑ j, B.charge j * h j)
        + ∑ i, ∑ j, A.charge i * B.charge j * G i j := by
    rw [Finset.sum_mul_sum, Finset.sum_mul_sum, ← Finset.sum_add_distrib,
      ← Finset.sum_add_distrib]
    refine Finset.sum_congr rfl fun i _ => ?_
    rw [← Finset.sum_add_distrib, ← Finset.sum_add_distrib]
    refine Finset.sum_congr rfl fun j _ => ?_
    rw [hF]
    ring
  rw [key, hA', hB']
  ring

/-- The coupling of the total dipoles is the charge-weighted sum of the couplings of the
individual position vectors. -/
theorem dipoleCoupling_eq_sum (A : PointCharges ι) (B : PointCharges κ) (n : E3) :
    dipoleCoupling A.dipole B.dipole n
      = ∑ i, ∑ j, A.charge i * B.charge j * dipoleCoupling (A.pos i) (B.pos j) n := by
  have h1 : ⟪A.dipole, B.dipole⟫_ℝ
      = ∑ i, ∑ j, A.charge i * B.charge j * ⟪A.pos i, B.pos j⟫_ℝ := by
    unfold PointCharges.dipole
    rw [sum_inner]
    refine Finset.sum_congr rfl fun i _ => ?_
    rw [inner_sum]
    refine Finset.sum_congr rfl fun j _ => ?_
    rw [real_inner_smul_left, real_inner_smul_right]
    ring
  have h2 : ⟪A.dipole, n⟫_ℝ = ∑ i, A.charge i * ⟪A.pos i, n⟫_ℝ := by
    unfold PointCharges.dipole
    rw [sum_inner]
    simp only [real_inner_smul_left]
  have h3 : ⟪B.dipole, n⟫_ℝ = ∑ j, B.charge j * ⟪B.pos j, n⟫_ℝ := by
    unfold PointCharges.dipole
    rw [sum_inner]
    simp only [real_inner_smul_left]
  unfold dipoleCoupling
  rw [h1, h2, h3, mul_assoc, Finset.sum_mul_sum, Finset.mul_sum, ← Finset.sum_sub_distrib]
  refine Finset.sum_congr rfl fun i _ => ?_
  rw [Finset.mul_sum, ← Finset.sum_sub_distrib]
  refine Finset.sum_congr rfl fun j _ => ?_
  ring

/-- The inverse distance at large separation, expanded through the quadrupolar order. -/
theorem inverse_distance_expansion (n d : E3) (hn : ‖n‖ = 1) :
    Tendsto (fun R : ℝ => R ^ 3 * (1 / ‖R • n + d‖) - R ^ 2 + R * ⟪n, d⟫_ℝ) atTop
      (𝓝 ((3 * ⟪n, d⟫_ℝ ^ 2 - ‖d‖ ^ 2) / 2)) := by
  have ht : Tendsto (fun R : ℝ => R⁻¹) atTop (𝓝 0) := tendsto_inv_atTop_zero
  -- the scaled distance w tends to one
  have hw : Tendsto (fun R : ℝ => ‖n + R⁻¹ • d‖) atTop (𝓝 1) := by
    have h := ((ht.smul_const d).const_add n).norm
    simpa [hn] using h
  have hG : Tendsto (fun R : ℝ => (⟪n, d⟫_ℝ * (2 * ⟪n, d⟫_ℝ + R⁻¹ * ‖d‖ ^ 2)
      * (‖n + R⁻¹ • d‖ + 2) / (‖n + R⁻¹ • d‖ + 1) - ‖d‖ ^ 2)
      / (‖n + R⁻¹ • d‖ * (‖n + R⁻¹ • d‖ + 1))) atTop
      (𝓝 ((3 * ⟪n, d⟫_ℝ ^ 2 - ‖d‖ ^ 2) / 2)) := by
    have h := ((((((ht.mul_const (‖d‖ ^ 2)).const_add (2 * ⟪n, d⟫_ℝ)).const_mul ⟪n, d⟫_ℝ).mul
      (hw.add_const 2)).div (hw.add_const 1) (by norm_num)).sub
      (tendsto_const_nhds (x := ‖d‖ ^ 2))).div (hw.mul (hw.add_const 1)) (by norm_num)
    have hv : (3 * ⟪n, d⟫_ℝ ^ 2 - ‖d‖ ^ 2) / 2
        = (⟪n, d⟫_ℝ * (2 * ⟪n, d⟫_ℝ + 0 * ‖d‖ ^ 2) * (1 + 2) / (1 + 1) - ‖d‖ ^ 2)
          / (1 * (1 + 1)) := by ring
    rw [hv]
    exact h
  refine hG.congr' ?_
  filter_upwards [eventually_gt_atTop (0 : ℝ),
    hw.eventually_const_lt (by norm_num : (0 : ℝ) < 1)] with R hR hwR
  have hRi : R * R⁻¹ = 1 := mul_inv_cancel₀ hR.ne'
  have hnorm : ‖R • n + d‖ = R * ‖n + R⁻¹ • d‖ := by
    have h : R • n + d = R • (n + R⁻¹ • d) := by
      rw [smul_add, smul_smul, hRi, one_smul]
    rw [h, norm_smul, Real.norm_of_nonneg hR.le]
  have hs : ‖d‖ ^ 2 = R ^ 2 * ‖n + R⁻¹ • d‖ ^ 2 - R ^ 2 - 2 * R * ⟪n, d⟫_ℝ := by
    rw [norm_add_sq_real, norm_smul, real_inner_smul_right, hn, mul_pow, Real.norm_eq_abs,
      sq_abs]
    linear_combination (-(2 * R * ⟪n, d⟫_ℝ) - ‖d‖ ^ 2 * (R * R⁻¹ + 1)) * hRi
  -- an exact identity removes the two leading orders
  have alg : ∀ w u s : ℝ, 0 < w → s = R ^ 2 * w ^ 2 - R ^ 2 - 2 * R * u →
      (u * (2 * u + R⁻¹ * s) * (w + 2) / (w + 1) - s) / (w * (w + 1))
        = R ^ 3 * (1 / (R * w)) - R ^ 2 + R * u := by
    intro w u s hw0 hs0
    have h1 : w + 1 ≠ 0 := by positivity
    subst hs0
    field_simp
    ring
  rw [hnorm]
  exact alg _ _ _ hwR hs

/-- For neutral charge sets, `R³` times the Coulomb sum tends to the coupling of their dipoles. -/
theorem dipole_dipole_limit (A : PointCharges ι) (B : PointCharges κ)
    (hA : A.total = 0) (hB : B.total = 0) (n : E3) (hn : ‖n‖ = 1) :
    Tendsto (fun R : ℝ => R ^ 3 * coulomb A B n R) atTop
      (𝓝 (dipoleCoupling A.dipole B.dipole n)) := by
  have key := tendsto_finsetSum Finset.univ fun (i : ι) _ =>
    tendsto_finsetSum Finset.univ fun (j : κ) _ =>
      (inverse_distance_expansion n (B.pos j - A.pos i) hn).const_mul
        (A.charge i * B.charge j)
  -- only the cross term of the quadratic form survives
  have hlim : ∑ i, ∑ j, A.charge i * B.charge j *
      ((3 * ⟪n, B.pos j - A.pos i⟫_ℝ ^ 2 - ‖B.pos j - A.pos i‖ ^ 2) / 2)
      = dipoleCoupling A.dipole B.dipole n := by
    rw [dipoleCoupling_eq_sum A B n]
    refine neutral_sum_eq A B hA hB
      (fun i j => (3 * ⟪n, B.pos j - A.pos i⟫_ℝ ^ 2 - ‖B.pos j - A.pos i‖ ^ 2) / 2)
      (fun i j => dipoleCoupling (A.pos i) (B.pos j) n)
      (fun i => (3 * ⟪n, A.pos i⟫_ℝ ^ 2 - ‖A.pos i‖ ^ 2) / 2)
      (fun j => (3 * ⟪n, B.pos j⟫_ℝ ^ 2 - ‖B.pos j‖ ^ 2) / 2) ?_
    intro i j
    simp only [dipoleCoupling, inner_sub_right, norm_sub_sq_real]
    rw [real_inner_comm n (A.pos i), real_inner_comm n (B.pos j),
      real_inner_comm (A.pos i) (B.pos j)]
    ring
  rw [hlim] at key
  refine key.congr fun R => ?_
  refine Eq.trans (neutral_sum_eq A B hA hB
    (fun i j => R ^ 3 * (1 / ‖R • n + (B.pos j - A.pos i)‖) - R ^ 2
      + R * ⟪n, B.pos j - A.pos i⟫_ℝ)
    (fun i j => R ^ 3 * (1 / ‖R • n + (B.pos j - A.pos i)‖))
    (fun i => -R ^ 2 - R * ⟪n, A.pos i⟫_ℝ) (fun j => R * ⟪n, B.pos j⟫_ℝ) ?_) ?_
  · intro i j
    simp only [inner_sub_right]
    ring
  · unfold coulomb
    simp only [Finset.mul_sum]
    refine Finset.sum_congr rfl fun i _ => Finset.sum_congr rfl fun j _ => ?_
    ring

/-- For arbitrary charge sets, `R` times the Coulomb sum tends to the product of the total
charges. -/
theorem monopole_limit (A : PointCharges ι) (B : PointCharges κ) (n : E3) (hn : ‖n‖ = 1) :
    Tendsto (fun R : ℝ => R * coulomb A B n R) atTop (𝓝 (A.total * B.total)) := by
  have ht : Tendsto (fun R : ℝ => R⁻¹) atTop (𝓝 0) := tendsto_inv_atTop_zero
  have h1 : ∀ d : E3, Tendsto (fun R : ℝ => R * (1 / ‖R • n + d‖)) atTop (𝓝 1) := by
    intro d
    have h := (((inverse_distance_expansion n d hn).mul (ht.pow 2)).add_const 1).sub
      (ht.const_mul ⟪n, d⟫_ℝ)
    have h' := h.congr' (f₂ := fun R : ℝ => R * (1 / ‖R • n + d‖)) (by
      filter_upwards [eventually_gt_atTop (0 : ℝ)] with R hR
      have hRi : R * R⁻¹ = 1 := mul_inv_cancel₀ hR.ne'
      generalize 1 / ‖R • n + d‖ = y
      linear_combination ((R * y - 1) * (R * R⁻¹ + 1) + ⟪n, d⟫_ℝ * R⁻¹) * hRi)
    convert h' using 2
    ring
  have key := tendsto_finsetSum Finset.univ fun (i : ι) _ =>
    tendsto_finsetSum Finset.univ fun (j : κ) _ =>
      (h1 (B.pos j - A.pos i)).const_mul (A.charge i * B.charge j)
  have hlim : ∑ i, ∑ j, A.charge i * B.charge j * 1 = A.total * B.total := by
    unfold PointCharges.total
    rw [Finset.sum_mul_sum]
    simp only [mul_one]
  rw [hlim] at key
  refine key.congr fun R => ?_
  unfold coulomb
  simp only [Finset.mul_sum]
  refine Finset.sum_congr rfl fun i _ => Finset.sum_congr rfl fun j _ => ?_
  ring

/-- For a positive gap the second-order pair energy is `-K²/D`. -/
theorem pairEnergy_eq {D : ℝ} (hD : 0 < D) (K : ℝ) : pairEnergy D K = -K ^ 2 / D := by
  have h : IsLeast (Set.range fun t : ℝ => D * t ^ 2 + 2 * K * t) (-K ^ 2 / D) := by
    constructor
    · refine ⟨-K / D, ?_⟩
      field_simp
      ring
    · rintro _ ⟨t, rfl⟩
      -- complete the square
      change -K ^ 2 / D ≤ D * t ^ 2 + 2 * K * t
      rw [div_le_iff₀ hD]
      nlinarith [sq_nonneg (D * t + K)]
  exact h.csInf_eq

/-- For neutral sets of point charges and a positive gap, `R⁶` times the pair energy tends to
`-g²/D`, where `g` is the coupling of their dipoles. -/
theorem pair_energy_limit (A : PointCharges ι) (B : PointCharges κ)
    (hA : A.total = 0) (hB : B.total = 0) (n : E3) (hn : ‖n‖ = 1) {D : ℝ} (hD : 0 < D) :
    Tendsto (fun R : ℝ => R ^ 6 * pairEnergy D (coulomb A B n R)) atTop
      (𝓝 (-dipoleCoupling A.dipole B.dipole n ^ 2 / D)) := by
  have h := ((dipole_dipole_limit A B hA hB n hn).pow 2).neg.div_const D
  refine h.congr fun R => ?_
  rw [pairEnergy_eq hD]
  ring

/-- For neutral sets of point charges with dipole coupling `g`, a positive gap `D` and any constant
`C` above `g²/D`, the pair energy is smaller in magnitude than `C/R⁶` at all sufficiently large
separations. -/
theorem pair_energy_screening (A : PointCharges ι) (B : PointCharges κ)
    (hA : A.total = 0) (hB : B.total = 0) (n : E3) (hn : ‖n‖ = 1) {D C : ℝ} (hD : 0 < D)
    (hC : dipoleCoupling A.dipole B.dipole n ^ 2 / D < C) :
    ∀ᶠ R : ℝ in atTop, |pairEnergy D (coulomb A B n R)| < C / R ^ 6 := by
  have hlt : |-dipoleCoupling A.dipole B.dipole n ^ 2 / D| < C := by
    rw [neg_div, abs_neg, abs_of_nonneg (by positivity)]
    exact hC
  filter_upwards [(pair_energy_limit A B hA hB n hn hD).abs.eventually_lt_const hlt,
    eventually_gt_atTop (0 : ℝ)] with R h1 hR
  have h6 : 0 < R ^ 6 := by positivity
  rw [abs_mul, abs_of_pos h6] at h1
  rw [lt_div_iff₀ h6]
  linarith

/-- For a unit vector `n`, the magnitude of the dipole coupling is at most twice the product of the
dipole lengths. -/
theorem abs_dipoleCoupling_le (a b n : E3) (hn : ‖n‖ = 1) :
    |dipoleCoupling a b n| ≤ 2 * ‖a‖ * ‖b‖ := by
  have e : dipoleCoupling a b n = ⟪a, b - (3 * ⟪b, n⟫_ℝ) • n⟫_ℝ := by
    rw [dipoleCoupling, inner_sub_right, real_inner_smul_right]
    ring
  have hc : ⟪b, n⟫_ℝ ^ 2 ≤ ‖b‖ ^ 2 := by
    have h := abs_real_inner_le_norm b n
    rw [hn, mul_one] at h
    exact sq_le_sq.2 (by rwa [abs_norm])
  have hb : ‖b - (3 * ⟪b, n⟫_ℝ) • n‖ ≤ 2 * ‖b‖ := by
    refine (pow_le_pow_iff_left₀ (norm_nonneg _) (by positivity) two_ne_zero).1 ?_
    rw [norm_sub_sq_real, norm_smul, real_inner_smul_right, hn, mul_one, Real.norm_eq_abs,
      sq_abs]
    nlinarith
  rw [e]
  calc |⟪a, b - (3 * ⟪b, n⟫_ℝ) • n⟫_ℝ| ≤ ‖a‖ * ‖b - (3 * ⟪b, n⟫_ℝ) • n‖ :=
        abs_real_inner_le_norm _ _
    _ ≤ ‖a‖ * (2 * ‖b‖) := mul_le_mul_of_nonneg_left hb (norm_nonneg a)
    _ = 2 * ‖a‖ * ‖b‖ := by ring

/-- Dipoles of signed lengths `α` and `β` along the separation axis have coupling `-2 α β`. -/
theorem dipoleCoupling_collinear (n : E3) (hn : ‖n‖ = 1) (α β : ℝ) :
    dipoleCoupling (α • n) (β • n) n = -2 * α * β := by
  simp only [dipoleCoupling, real_inner_smul_left, real_inner_smul_right,
    real_inner_self_eq_norm_sq, hn]
  ring

end

end DistantPairCorrelation
```

```lean
#print axioms DistantPairCorrelation.pair_energy_limit
-- 'DistantPairCorrelation.pair_energy_limit' depends on axioms: [propext, Classical.choice, Quot.sound]
#print axioms DistantPairCorrelation.pair_energy_screening
-- 'DistantPairCorrelation.pair_energy_screening' depends on axioms: [propext, Classical.choice, Quot.sound]
#print axioms DistantPairCorrelation.abs_dipoleCoupling_le
-- 'DistantPairCorrelation.abs_dipoleCoupling_le' depends on axioms: [propext, Classical.choice, Quot.sound]
#print axioms DistantPairCorrelation.dipoleCoupling_collinear
-- 'DistantPairCorrelation.dipoleCoupling_collinear' depends on axioms: [propext, Classical.choice, Quot.sound]
```

## How the proof follows the derivation

`inverse_distance_expansion` first proves w → 1 (`hw`), then the limit of the rewritten fraction (`hG`). The identity `alg` equates that fraction with the original expression; `field_simp` and `ring` verify it. Since it needs R > 0 and w > 0, `congr'` transfers the limit using equality at large R only.

`neutral_sum_eq` removes one-sided terms, and `dipoleCoupling_eq_sum` expands g by bilinearity. `dipole_dipole_limit` sums the expansions over all pairs and uses neutrality twice: once to identify the limit, once to recover R³K. `monopole_limit` divides the same expansion by R² to obtain the leading order.

`pairEnergy_eq` shows that −K²/D is a least value: −K/D attains it, and the square (Dt + K)² supplies the lower bound. `pair_energy_limit` then squares the dipole limit, negates it and divides by D. `pair_energy_screening` takes absolute values and divides by R⁶.

`abs_dipoleCoupling_le` follows the Cauchy–Schwarz argument, and `dipoleCoupling_collinear` evaluates the aligned case.
